import Mathlib

/-!
# Cyclotron mass of gapped Dirac bands

An electron in a uniform static magnetic field moves semiclassically, without scattering or Berry-curvature terms, around a closed contour of constant energy in k-space. Its cyclotron mass is ħ²/(2π) times the derivative of the enclosed area with respect to energy, at fixed wave-vector component along the field. For a circular contour of radius p this equals ħ²p/(∂E/∂p). The bands are upper branches of isotropic gapped Dirac bands, first in two dimensions, then in three.

hb is the reduced Planck constant ħ, vs the speed parameter of the band, and Dl half the energy gap. En is the energy measured from mid-gap. In three dimensions, kz is the wave-vector component along the field, p the length of the component perpendicular to it, and Eslice the band energy at p and kz, also measured from mid-gap.
-/

open Real

namespace CyclotronMassOfGappedDiracBands

/-- For the k-space orbit area π(En² − Dl²)/(hb·vs)² of a two-dimensional gapped Dirac band, the cyclotron mass obtained from the derivative of the area with respect to energy is En/vs². -/
theorem cyclotron_mass_from_area_of_2d_dirac_orbit (hb vs En Dl : ℝ) (hhb : 0 < hb) (hvs : 0 < vs) (hEn : 0 < En) (hDl : 0 < Dl) :
    hb ^ 2 * deriv (fun En ↦ π * (En ^ 2 - Dl ^ 2) / (hb * vs) ^ 2) En / (2 * π) = En / vs ^ 2 := by
  have hder : HasDerivAt (fun En ↦ π * (En ^ 2 - Dl ^ 2) / (hb * vs) ^ 2) _ En :=
    ((((hasDerivAt_id' _).fun_pow 2).sub_const (Dl ^ 2)).const_mul π).div_const ((hb * vs) ^ 2)
  rw [hder.deriv]
  field_simp
  ring

/-- For a three-dimensional gapped Dirac band at fixed kz, the cyclotron mass hb²·p/(∂E/∂p) of the circular orbit of radius p equals the band energy Eslice divided by vs². -/
theorem cyclotron_mass_on_slice_of_3d_dirac_band (kz p hb vs Dl Eslice : ℝ) (hkz : 0 < kz) (hp : 0 < p) (hhb : 0 < hb) (hvs : 0 < vs)
    (hDl : 0 < Dl)
    (hne : deriv (fun p ↦ √(Dl ^ 2 + hb ^ 2 * vs ^ 2 * (p ^ 2 + kz ^ 2))) p ≠ 0)
    (eEslice : Eslice = √(Dl ^ 2 + hb ^ 2 * vs ^ 2 * (p ^ 2 + kz ^ 2))) :
    hb ^ 2 * p / deriv (fun p ↦ √(Dl ^ 2 + hb ^ 2 * vs ^ 2 * (p ^ 2 + kz ^ 2))) p = Eslice / vs ^ 2 := by
  subst eEslice
  have hder : HasDerivAt (fun p ↦ √(Dl ^ 2 + hb ^ 2 * vs ^ 2 * (p ^ 2 + kz ^ 2))) _ p :=
    (((((hasDerivAt_id' _).fun_pow 2).add_const (kz ^ 2)).const_mul (hb ^ 2 * vs ^ 2)).const_add (Dl ^ 2)).sqrt (by positivity)
  rw [hder.deriv]
  field_simp
  ring

end CyclotronMassOfGappedDiracBands
